import Mathlib

/-!
# Effective hard-sphere diameter of a Lennard-Jones fluid: two algebraic identities

The Weeks–Chandler–Andersen (WCA) condition assigns a hard-sphere diameter d to a Lennard-Jones fluid with repulsive reference potential u₀, number density ρ and β = 1/(k_B T). With x = r/d and g the hard-sphere cavity function, x²g is replaced by its tangent at contact, s₀ + s₁(x − 1). The Percus–Yevick contact value s₀ = (1 + y/2)/(1 − y)² is adopted, where y is the packing fraction πρd³/6.

Under the normalised weight w(r), the derivative of exp(−βu₀) with respect to r, the distance r has mean d_B and relative variance dl = ⟨(r/d_B − 1)²⟩. With the diameter ratio v = d_B/d and the coefficient kk = s₁/(2s₀), the WCA condition in the tangent approximation reads v − 1 + kk·[(v − 1)² + v²·dl] = 0.
-/

open Real

namespace EffectiveHardSphereDiameterOfA

/-- For positive v, kk and dl, the left side of the WCA condition in the tangent approximation equals [(2·kk·(1 + dl)·v − (2·kk − 1))² − (1 − 4·kk·(kk − 1)·dl)] / (4·kk·(1 + dl)). -/
theorem wca_condition_completed_square (v kk dl : ℝ) (hv : 0 < v) (hkk : 0 < kk) (hdl : 0 < dl) :
    v - 1 + kk * ((v - 1) ^ 2 + v ^ 2 * dl) = ((2 * kk * (1 + dl) * v - (2 * kk - 1)) ^ 2 - (1 - 4 * kk * (kk - 1) * dl)) / (4 * kk * (1 + dl)) := by
  field_simp
  ring

/-- For a positive packing fraction y ≠ 1, the expression [(1 + 2y)² − 6y(1 + y/2)² + y(1 + 2y)²/2] / (1 − y)⁴ equals the Percus–Yevick contact value (1 + y/2)/(1 − y)². -/
theorem rational_expression_eq_percus_yevick_contact_value (y : ℝ) (hy : 0 < y) (hne : (1 - y) ^ 4 ≠ 0) (hne1 : (1 - y) ^ 2 ≠ 0) :
    ((1 + 2 * y) ^ 2 - 6 * y * (1 + y / 2) ^ 2 + y * (1 + 2 * y) ^ 2 / 2) / (1 - y) ^ 4 = (1 + y / 2) / (1 - y) ^ 2 := by
  grind

end EffectiveHardSphereDiameterOfA
